import Mathlib

/-!
# Pressure dependence of hydroxyl in a silica network

Steam opens oxygen bridges in a silica network of fixed volume, H₂O + Si–O–Si ⇌ 2 SiOH, in equilibrium at constant temperature. Two models are considered.

Independent hydroxyls: x is the number of hydroxyls per bridge of the dry network, with 0 < x < 2. The law of mass action in concentrations makes x²/(1 − x/2) proportional to the steam pressure p, and the pressure exponent is d ln x/d ln p = (2 − x)/(4 − x).

Bound pairs: the two hydroxyls from a bridge stay together at that bridge, and the bridges do not influence each other. Here y is the statistical weight of an open bridge relative to a closed one. It is proportional to p, and the number of hydroxyls per bridge of the dry network is 2y/(1 + y).
-/

open Real

namespace PressureDependenceOfHydroxylInA

/-- For independent hydroxyls, the derivative of the pressure exponent (2 − x)/(4 − x) with respect to x is −2/(4 − x)². -/
theorem deriv_pressure_exponent_independent_hydroxyls (x : ℝ) (hx : 0 < x) (hne : 4 - x ≠ 0) (hne1 : (4 - x) ^ 2 ≠ 0) :
    deriv (fun x ↦ (2 - x) / (4 - x)) x = (-2) / (4 - x) ^ 2 := by
  have hder : HasDerivAt (fun x ↦ (2 - x) / (4 - x)) _ x :=
    ((hasDerivAt_id' _).const_sub 2).fun_div ((hasDerivAt_id' _).const_sub 4) hne
  rw [hder.deriv]
  ring

/-- For bound pairs, the derivative of the logarithm of the hydroxyl content 2y/(1 + y) with respect to ln y is 1/(1 + y). -/
theorem log_deriv_hydroxyl_content_bound_pairs (y : ℝ) (hy : 0 < y) :
    y * deriv (fun y ↦ 2 * y / (1 + y)) y / (2 * y / (1 + y)) = 1 / (1 + y) := by
  have hder : HasDerivAt (fun y ↦ 2 * y / (1 + y)) _ y :=
    ((hasDerivAt_id' _).const_mul 2).fun_div ((hasDerivAt_id' _).const_add 1) (by positivity)
  rw [hder.deriv]
  field_simp
  ring

end PressureDependenceOfHydroxylInA
